import Mathlib

/-!
# Spin-orbit splitting and centre of gravity of a p level through third order

One p electron has H = H₀ + ξ(r) l·s, with H₀ fixed, central and spin-free, ξ bounded, and ħ = 1. The eigenvalue of l·s is λ = −1 for j = 1/2 and λ = 1/2 for j = 3/2. The real orthonormal radial p functions of H₀ have distinct energies eₖ and elements ζₖₘ = ⟨k|ξ|m⟩; n is the valence shell.

The symbol z is ζₙₙ, taken positive. With uₖ = ζₖₙ/(eₖ − eₙ) and sums over shells other than n,

xx = Σₖ ζₖₙ²/(eₖ − eₙ),
yy = Σₖₘ uₖ ζₖₘ uₘ − z Σₖ uₖ².

The premise is the level shift from eₙ through third order in ξ:

δ(j) = λ·z − λ²·xx + λ³·yy.

The theorems combine these two shifts algebraically, treating z, xx and yy as real numbers.
-/

open Real

namespace SpinOrbitSplittingAndCentreOf

/-- With the shifts taken through third order, the splitting δ(3/2) − δ(1/2) equals 3·z/2 + 3·xx/4 + 9·yy/8. -/
theorem fine_structure_splitting_through_third_order (z xx yy : ℝ) (hz : 0 < z) :
    1 / 2 * z - (1 / 2) ^ 2 * xx + (1 / 2) ^ 3 * yy - ((-1) * z - (-1) ^ 2 * xx + (-1) ^ 3 * yy) = 3 * z / 2 + 3 * xx / 4 + 9 * yy / 8 := by
  ring

/-- With the shifts taken through third order, the shift of the centre of gravity, (δ(1/2) + 2·δ(3/2))/3, equals −xx/2 − yy/4. The first-order terms in z cancel. -/
theorem centre_of_gravity_shift_through_third_order (z xx yy : ℝ) (hz : 0 < z) :
    ((-1) * z - (-1) ^ 2 * xx + (-1) ^ 3 * yy + 2 * (1 / 2 * z - (1 / 2) ^ 2 * xx + (1 / 2) ^ 3 * yy)) / 3 = (-xx) / 2 - yy / 4 := by
  ring

end SpinOrbitSplittingAndCentreOf
